import Mathlib

/-!
# Virtual versus sampled metrology for a drifting film thickness

A copper seed layer is sputtered on one wafer per run, and its thickness is disturbed by a random walk whose steps have variance Qs. The disturbance is predicted before each run, either from a noisy computed thickness for every wafer (virtual metrology) or from a noiseless measurement of one wafer in n (sampled metrology). Steps and reading noises are mutually uncorrelated.

Rs is the variance of the noise in the computed thickness; pa and pb are two values of the prediction error variance before a reading. A reading used with its optimal weight turns a variance p into p·Rs/(p + Rs). lam is the preset weight of the newest reading in an exponentially weighted moving average. For reading noise of variance R, this average has the steady prediction variance (Qs + lam²·R)/(lam·(2 − lam)). The sampled scheme has the average prediction variance (n + 1)·Qs/2.
-/

open Real

namespace VirtualVersusSampledMetrologyForA

/-- For two error variances pa and pb before a reading, the difference of the variances after it is the original difference pa − pb times Rs²/((pa + Rs)(pb + Rs)). -/
theorem difference_of_error_variances_after_reading (Rs pa pb : ℝ) (hRs : 0 < Rs) (hpa : 0 < pa) (hpb : 0 < pb) :
    pa * Rs / (pa + Rs) - pb * Rs / (pb + Rs) = Rs ^ 2 * (pa - pb) / ((pa + Rs) * (pb + Rs)) := by
  field_simp
  ring

/-- If the reading noise has variance Qs·((n² − 1)/4 − (1/lam − (n + 1)/2)²), the formula for the prediction variance of the moving average with preset weight lam gives the sampled scheme's average, (n + 1)·Qs/2. -/
theorem preset_weight_variance_at_break_even_eq_sampled_average (Qs n lam : ℝ) (hQs : 0 < Qs) (hn : 0 < n) (hlam : 0 < lam) (hne : lam * (2 - lam) ≠ 0) :
    (Qs + Qs * ((n ^ 2 - 1) / 4 - (1 / lam - (n + 1) / 2) ^ 2) * lam ^ 2) / (lam * (2 - lam)) = (n + 1) * Qs / 2 := by
  grind

/-- For reading noise of variance R = Qs·(n² − 1)/4, the break-even value at optimal weight, the ratio R/(Qs + 2R) equals 1/2 − 1/(n² + 1). This ratio is the negative of the correlation between neighbouring run-to-run differences of the virtual readings. -/
theorem noise_ratio_at_optimal_weight_break_even (Qs n : ℝ) (hQs : 0 < Qs) (hn : 0 < n) (hne : Qs + 2 * (Qs * (n ^ 2 - 1) / 4) ≠ 0) :
    Qs * (n ^ 2 - 1) / 4 / (Qs + 2 * (Qs * (n ^ 2 - 1) / 4)) = 1 / 2 - 1 / (n ^ 2 + 1) := by
  grind

end VirtualVersusSampledMetrologyForA
